import Mathlib

/-!
# Algebra of the Scott correction: hydrogenic shell sum versus phase-space counting

The Scott correction to the Thomas–Fermi energy of a nonrelativistic mean-field atom with nuclear charge Z comes from counting the deepest levels exactly instead of by phase-space volume. In atomic units, these levels are taken as hydrogenic, U(0) − Z²/(2n²), with 2n² states each; U(0) is the electrons' repulsive potential at the nucleus.

The positive real number nu labels a cut energy η = U(0) − Z²/(2·nu²). K is the integer part of nu, the number of shells below the cut, and dl = nu − (K + ½), so nu − dl = K + ½.

Summing the level energies, measured from η, over the states below the cut gives S = Z²[K(K + ½)(K + 1)/(3·nu²) − K]. Phase-space counting gives S₀ = −2Z²·nu/3. These expressions are taken as given; the theorems are algebraic identities for real numbers that rearrange (S − S₀)/Z².
-/

open Real

namespace AlgebraOfTheScottCorrectionHydrogenic

/-- For K > 0, the product K(K + ½)(K + 1)/3 in the hydrogenic shell sum equals (y³ − y/4)/3 with y = K + ½. -/
theorem shell_sum_product_in_half_integer_form (K : ℝ) (hK : 0 < K) :
    K * (K + 1 / 2) * (K + 1) / 3 = ((K + 1 / 2) ^ 3 - (K + 1 / 2) / 4) / 3 := by
  ring

/-- For nu > 0, the expression for (S − S₀)/Z², the shell sum minus its phase-space counterpart in units of Z², written with K + ½ = nu − dl, equals ½ plus the remainder (dl² − 1/12)/nu + dl·(¼ − dl²)/(3·nu²). -/
theorem shell_sum_minus_phase_space_eq_half_plus_remainder (nu dl : ℝ) (hnu : 0 < nu) :
    1 / 2 - (nu - dl) + ((nu - dl) ^ 3 - (nu - dl) / 4) / (3 * nu ^ 2) + 2 * nu / 3 = 1 / 2 + (dl ^ 2 - 1 / 12) / nu + dl * (1 / 4 - dl ^ 2) / (3 * nu ^ 2) := by
  field_simp
  ring

end AlgebraOfTheScottCorrectionHydrogenic
